import Mathlib

/-!
# The L1–L2 interval in a screened hydrogen-like model

The energies needed to remove a 2s electron (level L1) and a 2p₁/₂ electron (level L2) from a neutral atom are modelled in hydrogen-like form, T = r(x − σ)²/m². Here x is the nuclear charge Z, treated as a real variable, r is the Rydberg energy (half a hartree), and m is the principal quantum number (2 for the L shell). The effective screening constant σ is assumed to grow linearly with x at the same rate 1 − w for both levels: σ = (1 − w)x + s for L1 and σ = (1 − w)x + p for L2, with constant offsets s and p. The screened charges are thus wx − s and wx − p, and p − s is the L2 screening constant minus the L1 one. The interval is the L1 energy minus the L2 energy. All six quantities are taken positive.
-/

open Real

namespace TheLLIntervalInA

/-- The L1–L2 interval factors into r/m² times the screening difference p − s times the sum of the screened charges, 2wx − s − p. It is therefore a linear function of the nuclear charge x. -/
theorem l1_l2_interval_linear_in_nuclear_charge (x r m w p s : ℝ) (hx : 0 < x) (hr : 0 < r) (hm : 0 < m) (hw : 0 < w) (hp : 0 < p)
    (hs : 0 < s) :
    r / m ^ 2 * ((w * x - s) ^ 2 - (w * x - p) ^ 2) = r / m ^ 2 * (p - s) * (2 * w * x - s - p) := by
  ring

/-- The derivative of the L1–L2 interval with respect to the nuclear charge x is 2rw(p − s)/m², independent of x. -/
theorem l1_l2_interval_slope (x r m w p s : ℝ) (hx : 0 < x) (hr : 0 < r) (hm : 0 < m) (hw : 0 < w) (hp : 0 < p)
    (hs : 0 < s) :
    deriv (fun x ↦ r / m ^ 2 * ((w * x - s) ^ 2 - (w * x - p) ^ 2)) x = 2 * r * w * (p - s) / m ^ 2 := by
  have hder : HasDerivAt (fun x ↦ r / m ^ 2 * ((w * x - s) ^ 2 - (w * x - p) ^ 2)) _ x :=
    (((((hasDerivAt_id' _).const_mul w).sub_const s).fun_pow 2).fun_sub ((((hasDerivAt_id' _).const_mul w).sub_const p).fun_pow 2)).const_mul (r / m ^ 2)
  rw [hder.deriv]
  ring

end TheLLIntervalInA
